import Mathlib

/-!
# Current and electron supply at an ideal semiconductor–liquid junction

An n-type semiconductor in the dark exchanges conduction-band electrons with a dissolved one-electron redox couple. The electrons are nondegenerate, the band edges at the surface are pinned, and the ion densities at the surface keep their bulk values.

With surface and interior electrons in equilibrium, the current density is g · (1 − exp(−x/w)), anodic positive. Here x is the electrode potential minus its zero-current value, w the thermal voltage k_BT/e, and g the anodic saturation current density.

With a finite supply from the interior, v is the supply velocity and s the transfer velocity, i.e. the rate constant times the number density of the oxidised ion. m is the surface electron density that equilibrium with the interior would give, and z the surface density at zero current. The interior supplies the net flux v · (m − n), and the reaction consumes s · (n − z), where n is the actual surface density.
-/

open Real

namespace CurrentAndElectronSupplyAtAn

/-- The derivative of the current density with respect to the overpotential, taken at zero overpotential, is the saturation current density divided by the thermal voltage. -/
theorem deriv_current_at_zero_overpotential (w g : ℝ) (hw : 0 < w) (hg : 0 < g) :
    deriv (fun x ↦ g * (1 - exp ((-x) / w))) 0 = g / w := by
  have hder : HasDerivAt (fun x ↦ g * (1 - exp ((-x) / w))) _ 0 :=
    (((hasDerivAt_id' _).fun_neg.div_const w).exp.const_sub 1).const_mul g
  rw [hder.deriv]
  simp
  ring

/-- At the surface density n = (v m + s z)/(v + s), the net electron flux from the interior to the surface equals s v/(s + v) times m − z. -/
theorem supply_flux_eq_effective_velocity_mul_density_difference (v s m z : ℝ) (hv : 0 < v) (hs : 0 < s) (hm : 0 < m) (hz : 0 < z) :
    v * (m - (v * m + s * z) / (v + s)) = s * v / (s + v) * (m - z) := by
  field_simp
  ring

/-- At the surface density n = (v m + s z)/(v + s), the net rate per area at which the reaction consumes electrons equals s v/(s + v) times m − z. -/
theorem reaction_flux_eq_effective_velocity_mul_density_difference (v s m z : ℝ) (hv : 0 < v) (hs : 0 < s) (hm : 0 < m) (hz : 0 < z) :
    s * ((v * m + s * z) / (v + s) - z) = s * v / (s + v) * (m - z) := by
  field_simp
  ring

/-- At fixed supply velocity v, the derivative of the logarithm of s v/(s + v) with respect to s, multiplied by s, is v/(v + s). -/
theorem log_sensitivity_of_effective_velocity_to_transfer_velocity (v s : ℝ) (hv : 0 < v) (hs : 0 < s) :
    s * deriv (fun s ↦ log (s * v / (s + v))) s = v / (v + s) := by
  have hder : HasDerivAt (fun s ↦ log (s * v / (s + v))) _ s :=
    (((hasDerivAt_id' _).mul_const v).fun_div ((hasDerivAt_id' _).add_const v) (by positivity)).log (by positivity)
  rw [hder.deriv]
  field_simp
  ring

end CurrentAndElectronSupplyAtAn
